import Mathlib

/-!
# AC Stark shift of a two-level atom beyond the rotating-wave approximation

A two-level atom without decay or permanent dipole moment is driven by a classical, linearly polarised field Es·cos(w·t). Units have ħ = 1. Here wa is the angular transition frequency, w ≠ wa the angular frequency of the field, Es its amplitude, ds the magnitude of the transition dipole matrix element, and Om the Rabi frequency, which equals ds·Es. All are positive.

The following weak-field results are taken as premises. To second order in Om, the lower level shifts by eps2 = −(Om²/4)·[1/(wa − w) + 1/(wa + w)], where the second term is the counter-rotating one. The rotating-wave approximation gives the shift Om²/(4(w − wa)) instead. The polarisability, the induced dipole moment per unit field, is polS = 2·ds²·wa/(wa² − w²). The theorems are algebraic relations between these expressions.
-/

open Real

namespace AcStarkShiftOfATwo

/-- The second-order shift eps2 of the lower level, including the counter-rotating term, divided by the rotating-wave shift Om²/(4(w − wa)) equals 2·wa/(wa + w), independent of the Rabi frequency. -/
theorem ratio_of_full_to_rotating_wave_shift (w wa Om eps2 : ℝ) (hw : 0 < w) (hwa : 0 < wa) (hOm : 0 < Om) (hne : wa - w ≠ 0)
    (hne1 : Om ^ 2 / (4 * (w - wa)) ≠ 0) (hne2 : 4 * (w - wa) ≠ 0)
    (eeps2 : eps2 = (-Om ^ 2) / 4 * (1 / (wa - w) + 1 / (wa + w))) :
    eps2 / (Om ^ 2 / (4 * (w - wa))) = 2 * wa / (wa + w) := by
  subst eeps2
  field_simp
  ring

/-- With Rabi frequency ds·Es, the second-order shift of the lower level, including the counter-rotating term, equals −polS·Es²/4. -/
theorem second_order_shift_in_terms_of_polarisability (w wa ds Es polS : ℝ) (hw : 0 < w) (hwa : 0 < wa) (hds : 0 < ds) (hEs : 0 < Es)
    (hne : wa ^ 2 - w ^ 2 ≠ 0) (hne1 : wa - w ≠ 0)
    (epolS : polS = 2 * ds ^ 2 * wa / (wa ^ 2 - w ^ 2)) :
    (-(ds * Es) ^ 2) / 4 * (1 / (wa - w) + 1 / (wa + w)) = (-polS) * Es ^ 2 / 4 := by
  subst epolS
  field_simp
  ring

end AcStarkShiftOfATwo
